import Mathlib

/-!
# Identities for the variational energy of H⁻ with a correlated Hylleraas function

Two electrons move about a nucleus of charge Z with repulsion lam/u (atomic units; H⁻ has Z = lam = 1). With electron–nucleus distances r₁, r₂, the Hylleraas coordinates are s = r₁+r₂, t = r₁−r₂ and the electron separation u; wt = u(s²−t²) is the volume weight. The trial shape is φ = exp(−s)·pol, where pol = 1+b·u with correlation coefficient b; ubar is the mean of u in the state exp(−s). The integrals for φ, whose closed forms are assumed, are Mb (kinetic), Nb (norm), Ab (attraction magnitude per unit Z), Bb (repulsion per unit lam), Lg = Z·Ab−lam·Bb (negative potential) and Kb (nuclear kinetic integral times nuclear mass). For a fixed nucleus, the scaled function φ(ks, kt, ku) has trial energy k²·Mb/Nb − k·Lg/Nb; d is the relative deviation of k from Lg/(2·Mb).
-/

open Real

namespace IdentitiesForTheVariationalEnergyOf

/-- The negative of the potential energy, 2Z/(s+t) + 2Z/(s−t) − lam/u, multiplied by the volume weight equals the polynomial 4Z·s·u − lam·(s²−t²). -/
theorem weighted_negative_potential_in_hylleraas_coordinates (s t u Z lam wt : ℝ) (hs : 0 < s) (ht : 0 < t) (hu : 0 < u) (hZ : 0 < Z) (hlam : 0 < lam)
    (hne : s - t ≠ 0) (ewt : wt = u * (s ^ 2 - t ^ 2)) :
    wt * (2 * Z / (s + t) + 2 * Z / (s - t) - lam / u) = 4 * Z * s * u - lam * (s ^ 2 - t ^ 2) := by
  subst ewt
  field_simp
  ring

/-- The derivative of the trial shape φ = exp(−s)(1+b·u) with respect to s is −φ. -/
theorem trial_shape_deriv_s (s u b pol : ℝ) (hs : 0 < s) (hu : 0 < u) (hb : 0 < b) (epol : pol = 1 + b * u) :
    deriv (fun s ↦ exp (-s) * (1 + b * u)) s = (-pol) * exp (-s) := by
  subst epol
  have hder : HasDerivAt (fun s ↦ exp (-s) * (1 + b * u)) _ s :=
    (hasDerivAt_id' _).fun_neg.exp.mul_const (1 + b * u)
  rw [hder.deriv]
  ring

/-- The derivative of the trial shape with respect to the electron separation u is b·exp(−s). -/
theorem trial_shape_deriv_u (s u b : ℝ) (hs : 0 < s) (hu : 0 < u) (hb : 0 < b) :
    deriv (fun u ↦ exp (-s) * (1 + b * u)) u = b * exp (-s) := by
  have hder : HasDerivAt (fun u ↦ exp (-s) * (1 + b * u)) _ u :=
    (((hasDerivAt_id' _).const_mul b).const_add 1).const_mul (exp (-s))
  rw [hder.deriv]
  ring

/-- At the scale k = Lg/(2·Mb), the trial energy equals −Lg²/(4·Mb·Nb). -/
theorem trial_energy_at_stationary_scale (b Z lam Ab Bb Lg Mb Nb : ℝ) (hb : 0 < b) (hZ : 0 < Z) (hlam : 0 < lam)
    (eAb : Ab = (4 + 15 * b + 18 * b ^ 2) / 4) (eBb : Bb = (10 + 32 * b + 35 * b ^ 2) / 32)
    (eLg : Lg = Z * Ab - lam * Bb) (eMb : Mb = (8 + 25 * b + 32 * b ^ 2) / 16)
    (eNb : Nb = (8 + 35 * b + 48 * b ^ 2) / 16) :
    (Lg / (2 * Mb)) ^ 2 * ((8 + 25 * b + 32 * b ^ 2) / 16) / ((8 + 35 * b + 48 * b ^ 2) / 16) - Lg / (2 * Mb) * (Z * ((4 + 15 * b + 18 * b ^ 2) / 4) - lam * ((10 + 32 * b + 35 * b ^ 2) / 32)) / ((8 + 35 * b + 48 * b ^ 2) / 16) = (-Lg ^ 2) / (4 * Mb * Nb) := by
  subst eNb eMb eLg eBb eAb
  field_simp
  ring

/-- At the scale k = (1+d)·Lg/(2·Mb) with d > 0, the trial energy equals −Lg²/(4·Mb·Nb) multiplied by 1 − d². -/
theorem trial_energy_with_scale_error (b Z lam d Ab Bb Lg Mb Nb : ℝ) (hb : 0 < b) (hZ : 0 < Z) (hlam : 0 < lam) (hd : 0 < d)
    (eAb : Ab = (4 + 15 * b + 18 * b ^ 2) / 4) (eBb : Bb = (10 + 32 * b + 35 * b ^ 2) / 32)
    (eLg : Lg = Z * Ab - lam * Bb) (eMb : Mb = (8 + 25 * b + 32 * b ^ 2) / 16)
    (eNb : Nb = (8 + 35 * b + 48 * b ^ 2) / 16) :
    ((1 + d) * Lg / (2 * Mb)) ^ 2 * ((8 + 25 * b + 32 * b ^ 2) / 16) / ((8 + 35 * b + 48 * b ^ 2) / 16) - (1 + d) * Lg / (2 * Mb) * (Z * ((4 + 15 * b + 18 * b ^ 2) / 4) - lam * ((10 + 32 * b + 35 * b ^ 2) / 32)) / ((8 + 35 * b + 48 * b ^ 2) / 16) = (-(1 - d ^ 2)) * Lg ^ 2 / (4 * Mb * Nb) := by
  subst eNb eMb eLg eBb eAb
  field_simp
  ring

/-- With ubar = 35/16, the correlation factor 1 + b·u equals (1 + ubar·b)(1 + y·(u − ubar)), where y = b/(1 + ubar·b). -/
theorem correlation_factor_split_about_mean_separation (u b ubar : ℝ) (hu : 0 < u) (hb : 0 < b) (eubar : ubar = 35 / 16) :
    (1 + ubar * b) * (1 + b / (1 + ubar * b) * (u - ubar)) = 1 + b * u := by
  subst eubar
  field_simp
  ring

/-- The combination 256·(Ab² − 2·Mb·Nb) of the attraction, kinetic and norm integrals equals 128 + 960b + 2874b² + 4000b³ + 2112b⁴, a quartic in b with positive coefficients. -/
theorem attraction_sq_sub_twice_kinetic_mul_norm_eq_quartic (b Ab Mb Nb : ℝ) (hb : 0 < b) (eAb : Ab = (4 + 15 * b + 18 * b ^ 2) / 4)
    (eMb : Mb = (8 + 25 * b + 32 * b ^ 2) / 16) (eNb : Nb = (8 + 35 * b + 48 * b ^ 2) / 16) :
    256 * (Ab ^ 2 - 2 * Mb * Nb) = 128 + 960 * b + 2874 * b ^ 2 + 4000 * b ^ 3 + 2112 * b ^ 4 := by
  subst eNb eMb eAb
  ring

/-- The nuclear-motion integral Kb minus the electronic kinetic integral Mb equals b(5 + 4b)/16. -/
theorem nuclear_sub_electronic_kinetic_integral (b Kb Mb : ℝ) (hb : 0 < b) (eKb : Kb = (4 + 15 * b + 18 * b ^ 2) / 8)
    (eMb : Mb = (8 + 25 * b + 32 * b ^ 2) / 16) :
    Kb - Mb = b * (5 + 4 * b) / 16 := by
  subst eMb eKb
  ring

end IdentitiesForTheVariationalEnergyOf
